import Mathlib

/-!
# Dissociative sticking of H₂S on a six-site ring and an infinite row

H₂S dissociates into immobile HS and H on two adjacent sites of an initially empty row. Every empty adjacent pair reacts at rate k; nothing desorbs. With time t and τ = kt, set x = exp(−τ) and u = 1 − x, so d/dτ = −x·d/dx. The coverage θ is the mean fraction of occupied sites; the relative sticking probability S/S₀ is the mean fraction of empty adjacent pairs.

On a six-site ring, p0, p1 and p3 are the probabilities of holding zero, one and three molecules; pa and pb are those of holding two, with adjacent and isolated vacancies respectively. States 0, 1, a, b, 3 have 6, 4, 2, 2, 0 empty sites and 6, 3, 1, 0, 0 empty pairs. The probabilities' closed forms are assumed. v6 and s6 are the ring's expressions for 1 − θ and S/S₀. On the infinite row, 1 − θ = exp(−2u) and S/S₀ = (1 − u)·exp(−2u).
-/

open Real

namespace DissociativeStickingOfHSOn

/-- The probability p0 = x⁶ that the six-site ring is empty satisfies −x·dp0/dx = −6·p0, which is its rate equation dp0/dτ = −6·p0 written in the variable x. -/
theorem empty_ring_probability_satisfies_rate_equation (x p0 : ℝ) (hx : 0 < x) (ep0 : p0 = x ^ 6) :
    (-x) * deriv (fun x ↦ x ^ 6) x = (-6) * p0 := by
  subst ep0
  have hder : HasDerivAt (fun x ↦ x ^ 6) _ x :=
    (hasDerivAt_id' _).fun_pow 6
  rw [hder.deriv]
  ring

/-- The closed-form probabilities of the five states of the six-site ring add up to one. -/
theorem ring_state_probabilities_sum_to_one (x p0 p1 p3 pa pb : ℝ) (hx : 0 < x) (ep0 : p0 = x ^ 6) (ep1 : p1 = 2 * (x ^ 3 - x ^ 6))
    (ep3 : p3 = 2 / 3 - 6 * x / 5 + 2 * x ^ 3 / 3 - 2 * x ^ 6 / 15)
    (epa : pa = 6 * x / 5 - 2 * x ^ 3 + 4 * x ^ 6 / 5) (epb : pb = (1 - x ^ 3) ^ 2 / 3) :
    p0 + p1 + pa + pb + p3 = 1 := by
  subst epb epa ep3 ep1 ep0
  ring

/-- Weighting each state's number of empty sites by its probability and dividing by six gives the ring's mean vacant fraction, v6 = 1/9 + 2x/5 + 4x³/9 + 2x⁶/45. -/
theorem ring_mean_fraction_of_empty_sites (x p0 p1 pa pb v6 : ℝ) (hx : 0 < x) (ep0 : p0 = x ^ 6) (ep1 : p1 = 2 * (x ^ 3 - x ^ 6))
    (epa : pa = 6 * x / 5 - 2 * x ^ 3 + 4 * x ^ 6 / 5) (epb : pb = (1 - x ^ 3) ^ 2 / 3)
    (ev6 : v6 = 1 / 9 + 2 * x / 5 + 4 * x ^ 3 / 9 + 2 * x ^ 6 / 45) :
    (6 * p0 + 4 * p1 + 2 * pa + 2 * pb) / 6 = v6 := by
  subst ev6 epb epa ep1 ep0
  ring

/-- Weighting each state's number of empty adjacent pairs by its probability and dividing by six gives the ring's relative sticking probability, s6 = x/5 + 2x³/3 + 2x⁶/15. -/
theorem ring_mean_fraction_of_empty_pairs (x p0 p1 pa s6 : ℝ) (hx : 0 < x) (ep0 : p0 = x ^ 6) (ep1 : p1 = 2 * (x ^ 3 - x ^ 6))
    (epa : pa = 6 * x / 5 - 2 * x ^ 3 + 4 * x ^ 6 / 5)
    (es6 : s6 = x / 5 + 2 * x ^ 3 / 3 + 2 * x ^ 6 / 15) :
    (6 * p0 + 3 * p1 + pa) / 6 = s6 := by
  subst es6 epa ep1 ep0
  ring

/-- At the infinite row's coverage θ = 1 − exp(−2u), the expression (1 − θ)·[1 + ½·ln(1 − θ)] equals (1 − u)·exp(−2u), the row's relative sticking probability as a function of u. -/
theorem infinite_row_sticking_in_terms_of_coverage (u : ℝ) (hu : 0 < u) :
    (1 - (1 - exp ((-2) * u))) * (1 + log (1 - (1 - exp ((-2) * u))) / 2) = (1 - u) * exp ((-2) * u) := by
  simp
  ring

end DissociativeStickingOfHSOn
